import Mathlib

/-!
# Electronic excitations at a normal metal–superconductor boundary

A normal metal meets a superconductor without a barrier. The pair potential is zero in the metal and a constant D > 0 in the superconductor. A mode has wave number k and the same velocity v on both sides, with mv² much larger than D and the thermal energy. Excitation energies are measured from the chemical potential.

The symbol b changes its meaning. In `excitation_energy_deriv` it is ħvq, where q is the wave number measured from k. In `probability_current_ratio_from_superconductor` it is the energy above the gap, so that En = D + b is the excitation energy, and s = √(En² − D²). There the incident wave has electron and hole amplitudes D and En + s, and the hole sent into the metal has amplitude 2s. In `fermi_deriv_thermal_energy` b is the excitation energy itself, t = k_BT is the thermal energy, and 1/(exp(b/t) + 1) is the Fermi function.
-/

open Real

namespace ElectronicExcitationsAtANormalMetal

/-- The derivative of the excitation energy √(D² + b²) in the superconductor with respect to b = ħvq is b divided by that energy. -/
theorem excitation_energy_deriv (D b : ℝ) (hD : 0 < D) (hb : 0 < b) :
    deriv (fun b ↦ √(D ^ 2 + b ^ 2)) b = b / √(D ^ 2 + b ^ 2) := by
  have hder : HasDerivAt (fun b ↦ √(D ^ 2 + b ^ 2)) _ b :=
    (((hasDerivAt_id' _).fun_pow 2).const_add (D ^ 2)).sqrt (by positivity)
  rw [hder.deriv]
  ring

/-- For an excitation arriving from the superconductor with an energy above the gap, the ratio of the magnitudes of the transmitted and incident probability currents, (2s)²/((En + s)² − D²), equals 2s/(En + s). -/
theorem probability_current_ratio_from_superconductor (D b En s : ℝ) (hD : 0 < D) (hb : 0 < b) (hne : (En + s) ^ 2 - D ^ 2 ≠ 0)
    (hne1 : En + s ≠ 0) (eEn : En = D + b) (es : s = √(En ^ 2 - D ^ 2)) :
    (2 * s) ^ 2 / ((En + s) ^ 2 - D ^ 2) = 2 * s / (En + s) := by
  subst es eEn
  grind

/-- The derivative of the Fermi function with respect to the thermal energy t is −b/t times its derivative with respect to the excitation energy b. -/
theorem fermi_deriv_thermal_energy (b t : ℝ) (hb : 0 < b) (ht : 0 < t) :
    deriv (fun t ↦ 1 / (exp (b / t) + 1)) t = (-(b / t)) * deriv (fun b ↦ 1 / (exp (b / t) + 1)) b := by
  have hder1 : HasDerivAt (fun t ↦ 1 / (exp (b / t) + 1)) _ t :=
    (hasDerivAt_const _ 1).fun_div (((hasDerivAt_const _ b).fun_div (hasDerivAt_id' _) (by positivity)).exp.add_const 1) (by positivity)
  have hder2 : HasDerivAt (fun b ↦ 1 / (exp (b / t) + 1)) _ b :=
    (hasDerivAt_const _ 1).fun_div (((hasDerivAt_id' _).div_const t).exp.add_const 1) (by positivity)
  rw [hder1.deriv, hder2.deriv]
  ring

end ElectronicExcitationsAtANormalMetal
